import Mathlib

/-!
# Ion–dipole capture: flux through a sphere and the radial barrier

An ion (charge q) and a molecule (dipole D, polarizability volume α) move classically with reduced mass μ at β = 1/(k_BT). Their potential at distance r is −a/r⁴ − B cos θ/r², with a = q²α/(8πε₀), B = |q|D/(4πε₀) and θ the dipole's angle from the most attractive orientation.

The inward thermal flux through a sphere of radius R bounds the capture rate coefficient from above. Put u = √(βa)/R², y = βB/R² and the reduced dipole x = (B/2)√(β/a), so u = y/(2x). Divided by the Langevin rate coefficient, this flux is taken as [exp(u²)/(√π u)]·(sinh y)/y. Averaging the potential over orientations, instead of its Boltzmann factor, wrongly drops (sinh y)/y.

For an infinitely heavy rotor, the radial potential is g/r² − a/r⁴, where g = L²/(2μ) − B cos θ is conserved and L is the orbital angular momentum.
-/

open Real

namespace IonDipoleCaptureFluxThroughA

/-- For u > 0, the reduced flux without the dipole factor, exp(u²)/(√π u), has the logarithmic derivative 2u − 1/u with respect to u. -/
theorem log_derivative_of_flux_without_dipole_factor (u : ℝ) (hu : 0 < u) :
    deriv (fun u ↦ log (exp (u ^ 2) / (√π * u))) u = 2 * u - 1 / u := by
  have hder : HasDerivAt (fun u ↦ log (exp (u ^ 2) / (√π * u))) _ u :=
    (((hasDerivAt_id' _).fun_pow 2).exp.fun_div ((hasDerivAt_id' _).const_mul (√π)) (by positivity)).log (by positivity)
  rw [hder.deriv]
  field_simp
  ring

/-- For a > 0 and g > 0, the terms g/r² and a/r⁴ have equal derivatives with respect to r at r = √(2a/g), so the heavy rotor's radial potential g/r² − a/r⁴ is stationary there. -/
theorem radial_potential_terms_have_equal_slopes_at_barrier_radius (a g : ℝ) (ha : 0 < a) (hg : 0 < g) :
    deriv (fun r ↦ g / r ^ 2) (√(2 * a / g)) = deriv (fun r ↦ a / r ^ 4) (√(2 * a / g)) := by
  have hder1 : HasDerivAt (fun r ↦ g / r ^ 2) _ (√(2 * a / g)) :=
    (hasDerivAt_const _ g).fun_div ((hasDerivAt_id' _).fun_pow 2) (by positivity)
  have hder2 : HasDerivAt (fun r ↦ a / r ^ 4) _ (√(2 * a / g)) :=
    (hasDerivAt_const _ a).fun_div ((hasDerivAt_id' _).fun_pow 4) (by positivity)
  rw [hder1.deriv, hder2.deriv]
  grind

/-- For x > 0 and y > 0, substituting u = y/(2x) into the reduced flux [exp(u²)/(√π u)]·(sinh y)/y gives (2x/√π)·exp(y²/(4x²))·(sinh y)/y². -/
theorem flux_in_terms_of_reduced_dipole (y x : ℝ) (hy : 0 < y) (hx : 0 < x) :
    exp ((y / (2 * x)) ^ 2) / (√π * (y / (2 * x))) * sinh y / y = 2 * x / √π * exp (y ^ 2 / (4 * x ^ 2)) * sinh y / y ^ 2 := by
  field_simp
  ring

end IonDipoleCaptureFluxThroughA
